import Mathlib

/-!
# Surface segregation of a Z+1 impurity and neighbour counts on fcc faces

A transition metal Z holds one Z+1 impurity on an unrelaxed lattice. Atoms are neutral, each local d band is rectangular, and hopping and repulsion do not depend on the species. The host has n d electrons per atom, the impurity n + 1. The widths of the local d band are wS in the surface layer and wB in the bulk. The d-bond energy of a site is −aN times its width for a Z atom and −aN1 times its width for a Z+1 atom.

For the fcc faces, each nearest-neighbour vector, in units of half the cubic edge, contributes t to the power of its scalar product with the face indices, (111), (100) or (110), taken along the outward normal. Here t > 0 is only a counting variable: positive powers mark neighbours above the atom's layer, the constant term those within it, negative powers those below.
-/

open Real

namespace SurfaceSegregationOfAZImpurity

/-- The d-bond energy with Z+1 at the surface and Z in the bulk, minus that with the two atoms exchanged, is (1 − wS/wB) times the difference aN1·wB − aN·wB. This last difference is the cohesive energy of metal Z+1 minus that of metal Z in the model. -/
theorem segregation_energy_eq_width_factor_mul_cohesion_difference (wS wB n aN aN1 : ℝ) (hwS : 0 < wS) (hwB : 0 < wB) (hn : 0 < n)
    (eaN : aN = n * (10 - n) / 20) (eaN1 : aN1 = (n + 1) * (9 - n) / 20) :
    (-aN1) * wS - aN * wB - ((-aN) * wS - aN1 * wB) = (1 - wS / wB) * (aN1 * wB - aN * wB) := by
  subst eaN1 eaN
  field_simp
  ring

/-- The d-bond coefficient of Z+1 exceeds that of Z by (9 − 2n)/20, which is linear in the d count n of the host. -/
theorem bond_coefficient_difference_linear_in_d_count (n aN aN1 : ℝ) (hn : 0 < n) (eaN : aN = n * (10 - n) / 20)
    (eaN1 : aN1 = (n + 1) * (9 - n) / 20) :
    aN1 - aN = (9 - 2 * n) / 20 := by
  subst eaN1 eaN
  ring

/-- Along the (111) normal, the neighbour sum of an fcc atom counts 3 neighbours in the layer above, 6 in its own layer and 3 in the layer below. -/
theorem fcc_111_neighbours_by_layer (t : ℝ) (ht : 0 < t) :
    (t + 1 / t) * (t + 1 / t) + (t + 1 / t) * (t + 1 / t) + (t + 1 / t) * (t + 1 / t) = 3 * t ^ 2 + 6 + 3 / t ^ 2 := by
  field_simp
  ring

/-- Along the (100) normal, the neighbour sum of an fcc atom counts 4 neighbours in the layer above, 4 in its own layer and 4 in the layer below. -/
theorem fcc_100_neighbours_by_layer (t : ℝ) (ht : 0 < t) :
    (t + 1 / t) * (1 + 1 / 1) + (1 + 1 / 1) * (1 + 1 / 1) + (1 + 1 / 1) * (t + 1 / t) = 4 * t + 4 + 4 / t := by
  ring

/-- Along the (110) normal, the neighbour sum of an fcc atom counts 2 neighbours in its own layer. On each side it counts 4 in the adjacent layer and 1 in the layer after that. -/
theorem fcc_110_neighbours_by_layer (t : ℝ) (ht : 0 < t) :
    (t + 1 / t) * (t + 1 / t) + (t + 1 / t) * (1 + 1 / 1) + (1 + 1 / 1) * (t + 1 / t) = t ^ 2 + 4 * t + 2 + 4 / t + 1 / t ^ 2 := by
  field_simp
  ring

end SurfaceSegregationOfAZImpurity
